import Mathlib

/-!
# Electromigration void-growth lifetime of a model cobalt line

Electromigration lengthens a void at the cathode of a uniform model cobalt line at the drift speed Dd·FF/(kk·TT). The force per atom toward the anode is FF = ee·Zz·rr·jj − Om·pg, with pg = 0 unless stated. The line fails once the void has gained length Lcs.

Dd is the effective diffusivity, Zz the effective charge number, PP = Dd·Zz the transport coefficient, ee the elementary charge, kk Boltzmann's constant, rr the metal's resistivity, jj its current density, Om the atomic volume and pg a constant opposing pressure gradient. II is the current, LL the line length and RR the void-free resistance, so rr·jj = RR·II/LL. TT is the nominal temperature, Tp the true one where they differ. The diffusivity follows an Arrhenius law with activation energy EE; Zz is temperature-independent. xx means position in the flux balance and threshold current in the local exponent.
-/

open Real

namespace ElectromigrationVoidGrowthLifetimeOfA

/-- For the Boltzmann concentration profile exp(FF·xx/(kk·TT)) along the position xx under a constant force FF, the diffusion flux and the drift flux with the Nernst–Einstein speed Dd·FF/(kk·TT) sum to zero. -/
theorem drift_cancels_diffusion_for_boltzmann_profile (Dd kk TT xx FF : ℝ) (hDd : 0 < Dd) (hkk : 0 < kk) (hTT : 0 < TT) (hxx : 0 < xx)
    (hFF : 0 < FF) :
    (-Dd) * deriv (fun xx ↦ exp (FF * xx / (kk * TT))) xx + Dd * FF / (kk * TT) * exp (FF * xx / (kk * TT)) = 0 := by
  have hder : HasDerivAt (fun xx ↦ exp (FF * xx / (kk * TT))) _ xx :=
    (((hasDerivAt_id' _).const_mul FF).div_const (kk * TT)).exp
  rw [hder.deriv]
  ring

/-- For the lifetime t_f = Lcs·kk·TT/(Dd·ee·Zz·rr·jj), the current exponent −d ln t_f/d ln jj equals 1. -/
theorem current_exponent_eq_one_without_back_stress (Dd Zz ee rr jj kk TT Lcs : ℝ) (hDd : 0 < Dd) (hZz : 0 < Zz) (hee : 0 < ee)
    (hrr : 0 < rr) (hjj : 0 < jj) (hkk : 0 < kk) (hTT : 0 < TT) (hLcs : 0 < Lcs) :
    (-jj) * deriv (fun jj ↦ log (Lcs * kk * TT / (Dd * ee * Zz * rr * jj))) jj = 1 := by
  have hder : HasDerivAt (fun jj ↦ log (Lcs * kk * TT / (Dd * ee * Zz * rr * jj))) _ jj :=
    ((hasDerivAt_const _ (Lcs * kk * TT)).fun_div ((hasDerivAt_id' _).const_mul (Dd * ee * Zz * rr)) (by positivity)).log (by positivity)
  rw [hder.deriv]
  field_simp
  ring

/-- Substituting Dd = PP/Zz and jj = RR·II/(LL·rr) turns the lifetime into Lcs·kk·TT·LL/(PP·ee·RR·II), in which the resistivity has cancelled and the diffusivity and charge number appear only through their product PP. -/
theorem lifetime_in_terms_of_current_and_resistance (Zz ee rr kk TT Lcs PP RR II LL : ℝ) (hZz : 0 < Zz) (hee : 0 < ee) (hrr : 0 < rr)
    (hkk : 0 < kk) (hTT : 0 < TT) (hLcs : 0 < Lcs) (hPP : 0 < PP) (hRR : 0 < RR)
    (hII : 0 < II) (hLL : 0 < LL) :
    Lcs * kk * TT / (PP / Zz * ee * Zz * rr * (RR * II / (LL * rr))) = Lcs * kk * TT * LL / (PP * ee * RR * II) := by
  field_simp

/-- Let the transport coefficient follow an Arrhenius law with value PP at TT, and let it be inferred from the lifetime at the true temperature Tp using the nominal temperature TT. The derivative of the logarithm of the inferred value with respect to Tp, at Tp = TT, is (EE/(kk·TT) − 1)/TT. -/
theorem temperature_sensitivity_of_inferred_transport_coefficient (ee kk TT EE Lcs PP RR II LL : ℝ) (hee : 0 < ee) (hkk : 0 < kk) (hTT : 0 < TT)
    (hEE : 0 < EE) (hLcs : 0 < Lcs) (hPP : 0 < PP) (hRR : 0 < RR) (hII : 0 < II)
    (hLL : 0 < LL) :
    deriv (fun Tp ↦ log (Lcs * kk * TT * LL / (ee * RR * II * (Lcs * kk * Tp * LL / (ee * RR * II * PP * exp ((-EE) / (kk * Tp) + EE / (kk * TT))))))) TT = (EE / (kk * TT) - 1) / TT := by
  have hder : HasDerivAt (fun Tp ↦ log (Lcs * kk * TT * LL / (ee * RR * II * (Lcs * kk * Tp * LL / (ee * RR * II * PP * exp ((-EE) / (kk * Tp) + EE / (kk * TT))))))) _ TT :=
    ((hasDerivAt_const _ (Lcs * kk * TT * LL)).fun_div (((((hasDerivAt_id' _).const_mul (Lcs * kk)).mul_const LL).fun_div ((((hasDerivAt_const _ (-EE)).fun_div ((hasDerivAt_id' _).const_mul kk) (by positivity)).add_const (EE / (kk * TT))).exp.const_mul (ee * RR * II * PP)) (by positivity)).const_mul (ee * RR * II)) (by positivity)).log (by positivity)
  rw [hder.deriv]
  field_simp
  ring

/-- With an opposing pressure gradient pg, the drift speed equals Dd·Zz·ee·RR·(II − I_c)/(kk·TT·LL), where the threshold current is I_c = Om·pg·LL/(ee·Zz·RR). -/
theorem back_stress_shifts_current_by_threshold (Dd Zz ee kk TT Om RR II LL pg : ℝ) (hDd : 0 < Dd) (hZz : 0 < Zz) (hee : 0 < ee)
    (hkk : 0 < kk) (hTT : 0 < TT) (hOm : 0 < Om) (hRR : 0 < RR) (hII : 0 < II) (hLL : 0 < LL)
    (hpg : 0 < pg) :
    Dd * (ee * Zz * RR * II / LL - Om * pg) / (kk * TT) = Dd * Zz * ee * RR * (II - Om * pg * LL / (ee * Zz * RR)) / (kk * TT * LL) := by
  field_simp

/-- For t_f proportional to 1/(II − xx), the form of the lifetime above a threshold current xx, the local current exponent −(II/t_f)·dt_f/dII equals II/(II − xx). -/
theorem local_current_exponent_with_threshold (xx II : ℝ) (hxx : 0 < xx) (hII : 0 < II) (hne : II - xx ≠ 0) :
    (-II) * deriv (fun II ↦ 1 / (II - xx)) II * (II - xx) = II / (II - xx) := by
  have hder : HasDerivAt (fun II ↦ 1 / (II - xx)) _ II :=
    (hasDerivAt_const _ 1).fun_div ((hasDerivAt_id' _).sub_const xx) hne
  rw [hder.deriv]
  field_simp
  ring

end ElectromigrationVoidGrowthLifetimeOfA
